import Mathlib

/-!
# Optimum hydrogen anneal of a Si/SiO₂ interface with spread barriers

Dangling bonds at a Si/SiO₂ interface, annealed in hydrogen at constant pressure p and temperature T, are passivated at rate ka = k_f·p and reactivated at rate kd; tt is time. The Arrhenius constants k_f, kd have barriers E_f < E_d; b = E_f/(k_B·T) and gm = (E_d−E_f)/E_f. For small r, a site's defect probability is approximately r + exp(−x), floor plus survivors, with exposure x = ka·tt and rate ratio r = kd/ka. At fixed annealing time, d is an increment of b, with x, r taken at d = 0.

With spread, the two barriers are independent Gaussians of standard deviation σ around E_f and E_d; q = σ/E_f, and a site's passivation barrier is E_f + σ·z. In theorems containing the variable b, x and r instead denote the prefactors of exposure and rate ratio (their values at b = 0).
-/

open Real

namespace OptimumHydrogenAnnealOfASi

/-- The defect probability f = (r + exp(−(1 + r)·ka·tt))/(1 + r), with r = kd/ka, satisfies the single-site rate equation df/d(tt) = −ka·f + kd·(1 − f). -/
theorem defect_probability_solves_rate_equation (ka kd tt : ℝ) (hka : 0 < ka) (hkd : 0 < kd) (htt : 0 < tt) :
    deriv (fun tt ↦ (kd / ka + exp ((-(1 + kd / ka)) * ka * tt)) / (1 + kd / ka)) tt = (-ka) * (kd / ka + exp ((-(1 + kd / ka)) * ka * tt)) / (1 + kd / ka) + kd * (1 - (kd / ka + exp ((-(1 + kd / ka)) * ka * tt)) / (1 + kd / ka)) := by
  have hder : HasDerivAt (fun tt ↦ (kd / ka + exp ((-(1 + kd / ka)) * ka * tt)) / (1 + kd / ka)) _ tt :=
    (((hasDerivAt_id' _).const_mul ((-(1 + kd / ka)) * ka)).exp.const_add (kd / ka)).div_const (1 + kd / ka)
  rw [hder.deriv]
  field_simp
  ring

/-- For identical sites, the derivative of the survivor fraction with respect to the reduced inverse temperature b is x·exp(−x), where x is the exposure at that temperature. -/
theorem survivor_slope_in_inverse_temperature (x : ℝ) (hx : 0 < x) :
    deriv (fun d ↦ exp ((-x) * exp (-d))) 0 = x * exp (-x) := by
  have hder : HasDerivAt (fun d ↦ exp ((-x) * exp (-d))) _ 0 :=
    ((hasDerivAt_id' _).fun_neg.exp.const_mul (-x)).exp
  rw [hder.deriv]
  simp
  ring

/-- For identical sites, the derivative of the approximate defect fraction, floor plus survivors, with respect to b is −gm·r + x·exp(−x). -/
theorem defect_fraction_slope_in_inverse_temperature (x r gm : ℝ) (hx : 0 < x) (hr : 0 < r) (hgm : 0 < gm) :
    deriv (fun d ↦ r * exp ((-gm) * d) + exp ((-x) * exp (-d))) 0 = (-gm) * r + x * exp (-x) := by
  have hder : HasDerivAt (fun d ↦ r * exp ((-gm) * d) + exp ((-x) * exp (-d))) _ 0 :=
    (((hasDerivAt_id' _).const_mul (-gm)).exp.const_mul r).fun_add ((hasDerivAt_id' _).fun_neg.exp.const_mul (-x)).exp
  rw [hder.deriv]
  simp
  ring

/-- With the floor set to r = x·exp(−x)/gm, its value at the optimum for identical sites, the ratio of r + x·(x − 1)·exp(−x)/2 (the coefficient of (σ/(k_B·T))² in the averaged defect fraction) to r + exp(−x) equals x·(2 + gm·(x − 1))/(2·(x + gm)). -/
theorem relative_spread_coefficient_at_uniform_optimum (x gm : ℝ) (hx : 0 < x) (hgm : 0 < gm) :
    (x * exp (-x) / gm + x * (x - 1) * exp (-x) / 2) / (x * exp (-x) / gm + exp (-x)) = x * (2 + gm * (x - 1)) / (2 * (x + gm)) := by
  field_simp

/-- A site with passivation barrier E_f + σ·z has exposure x_z = x·exp(−b·(1 + q·z)), where x is the prefactor. The derivative of its survival probability exp(−x_z) with respect to b is (1 + q·z)·x_z·exp(−x_z). -/
theorem survival_slope_of_site_with_shifted_barrier (x b q z : ℝ) (hx : 0 < x) (hb : 0 < b) (hq : 0 < q) :
    deriv (fun b ↦ exp ((-x) * exp ((-b) * (1 + q * z)))) b = (1 + q * z) * x * exp ((-b) * (1 + q * z)) * exp ((-x) * exp ((-b) * (1 + q * z))) := by
  have hder : HasDerivAt (fun b ↦ exp ((-x) * exp ((-b) * (1 + q * z)))) _ b :=
    (((hasDerivAt_id' _).fun_neg.mul_const (1 + q * z)).exp.const_mul (-x)).exp
  rw [hder.deriv]
  ring

/-- The derivative with respect to b of the barrier-averaged floor r·exp(−gm·b + q²·b²), where r is the prefactor, is −(gm − 2·q²·b) times that floor. -/
theorem averaged_floor_slope_in_inverse_temperature (r b gm q : ℝ) (hr : 0 < r) (hb : 0 < b) (hgm : 0 < gm) (hq : 0 < q) :
    deriv (fun b ↦ r * exp ((-gm) * b + q ^ 2 * b ^ 2)) b = (-(gm - 2 * q * q * b)) * r * exp ((-gm) * b + q ^ 2 * b ^ 2) := by
  have hder : HasDerivAt (fun b ↦ r * exp ((-gm) * b + q ^ 2 * b ^ 2)) _ b :=
    (((hasDerivAt_id' _).const_mul (-gm)).fun_add (((hasDerivAt_id' _).fun_pow 2).const_mul (q ^ 2))).exp.const_mul r
  rw [hder.deriv]
  ring

end OptimumHydrogenAnnealOfASi
